import Mathlib

/-!
# Coma and the image shift of a line grating

A symmetric grating, lit coherently at normal incidence with wavelength L, is imaged at best focus by a lens of image-side numerical aperture N1. Coma adds the optical path W = g(3ρ³ − 2ρ)cos θ at normalised pupil radius ρ and azimuth θ, where g is the coma coefficient, a length. Orders at θ = 0 travel towards +x, the direction of positive shift.

p1 and p2 are grating pitches at wafer scale. For pitch P, the first orders lie at pupil radius r = L/(P·N1) and pass if r ≤ 1. Diffraction order n > 0 lies at radius n·r and θ = 0.

In the three-wave model (orders 0 and ±1), the image shifts by −(P/L)·W₁, where W₁ = g(3r³ − 2r) is the path added to order +1. This relation is taken as a premise; the theorems are algebraic identities for positive values of the symbols.
-/

open Real

namespace ComaAndTheImageShiftOf

/-- The three-wave shift −(p1/L)·W₁ of a grating of pitch p1 equals −(g/N1)(3r² − 2), where r = L/(p1·N1) is the pupil radius of the first orders. -/
theorem three_wave_shift_in_terms_of_pupil_radius (g L N1 p1 : ℝ) (hg : 0 < g) (hL : 0 < L) (hN1 : 0 < N1) (hp1 : 0 < p1) :
    (-(p1 / L)) * g * (3 * (L / (p1 * N1)) ^ 3 - 2 * L / (p1 * N1)) = (-(g / N1)) * (3 * (L / (p1 * N1)) ^ 2 - 2) := by
  field_simp

/-- The three-wave shift at pitch p1 minus that at pitch p2 equals 3gL²(1/p2² − 1/p1²)/N1³. -/
theorem shift_difference_between_two_pitches (g L N1 p1 p2 : ℝ) (hg : 0 < g) (hL : 0 < L) (hN1 : 0 < N1) (hp1 : 0 < p1) (hp2 : 0 < p2) :
    (-(g / N1)) * (3 * (L / (p1 * N1)) ^ 2 - 2) + g / N1 * (3 * (L / (p2 * N1)) ^ 2 - 2) = 3 * g * L ^ 2 * (1 / p2 ^ 2 - 1 / p1 ^ 2) / N1 ^ 3 := by
  ring

/-- In units of the coma coefficient g, the added path of order n + 1 minus that of order n equals the first-order path 3r³ − 2r plus 9n(n + 1)r³. -/
theorem coma_path_difference_of_neighbouring_orders (r n : ℝ) (hr : 0 < r) (hn : 0 < n) :
    3 * ((n + 1) * r) ^ 3 - 2 * (n + 1) * r - (3 * (n * r) ^ 3 - 2 * n * r) = 3 * r ^ 3 - 2 * r + 9 * n * (n + 1) * r ^ 3 := by
  ring

end ComaAndTheImageShiftOf
